import Mathlib

/-!
# Finite-difference estimates of an elastic constant and of the fourth strain derivative

A cubic crystal is stretched along one cube axis by the factor λ, with the lateral lengths fixed. The strain is the Lagrange strain η = (λ² − 1)/2. The energy per cell, divided by the cell volume at η = 0, is taken to be a polynomial of degree six in η. Its value at η = 0 is w0, and w1 to w6 are its first to sixth derivatives with respect to η at η = 0. The elastic constant C₁₁ is w2.

The strain amplitude is dn > 0. The estimate ce1 of C₁₁ is the second difference of the energy density at the strains −dn, 0 and dn, divided by dn². The estimate ce2 is the same with 2·dn in place of dn.
-/

open Real

namespace FiniteDifferenceEstimatesOfAnElastic

/-- The elastic-constant estimate ce1 equals the elastic constant w2 plus the truncation error w4·dn²/12 + w6·dn⁴/360. -/
theorem elastic_constant_estimate_eq_constant_add_truncation_error (w0 w1 w2 w3 w4 w5 w6 dn ce1 : ℝ) (hdn : 0 < dn)
    (ece1 : ce1 = (w0 + w1 * dn + w2 * dn ^ 2 / 2 + w3 * dn ^ 3 / 6 + w4 * dn ^ 4 / 24 + w5 * dn ^ 5 / 120 + w6 * dn ^ 6 / 720 - 2 * (w0 + w1 * 0 + w2 * 0 ^ 2 / 2 + w3 * 0 ^ 3 / 6 + w4 * 0 ^ 4 / 24 + w5 * 0 ^ 5 / 120 + w6 * 0 ^ 6 / 720) + (w0 + w1 * (-dn) + w2 * (-dn) ^ 2 / 2 + w3 * (-dn) ^ 3 / 6 + w4 * (-dn) ^ 4 / 24 + w5 * (-dn) ^ 5 / 120 + w6 * (-dn) ^ 6 / 720)) / dn ^ 2) :
    ce1 = w2 + w4 * dn ^ 2 / 12 + w6 * dn ^ 4 / 360 := by
  subst ece1
  field_simp
  ring

/-- Four times the difference ce2 − ce1 of the two elastic-constant estimates, divided by dn², equals the fourth strain derivative w4 of the energy density plus w6·dn²/6. -/
theorem fourth_derivative_estimate_from_two_amplitudes (w0 w1 w2 w3 w4 w5 w6 dn ce1 ce2 : ℝ) (hdn : 0 < dn)
    (ece1 : ce1 = (w0 + w1 * dn + w2 * dn ^ 2 / 2 + w3 * dn ^ 3 / 6 + w4 * dn ^ 4 / 24 + w5 * dn ^ 5 / 120 + w6 * dn ^ 6 / 720 - 2 * (w0 + w1 * 0 + w2 * 0 ^ 2 / 2 + w3 * 0 ^ 3 / 6 + w4 * 0 ^ 4 / 24 + w5 * 0 ^ 5 / 120 + w6 * 0 ^ 6 / 720) + (w0 + w1 * (-dn) + w2 * (-dn) ^ 2 / 2 + w3 * (-dn) ^ 3 / 6 + w4 * (-dn) ^ 4 / 24 + w5 * (-dn) ^ 5 / 120 + w6 * (-dn) ^ 6 / 720)) / dn ^ 2)
    (ece2 : ce2 = (w0 + w1 * (2 * dn) + w2 * (2 * dn) ^ 2 / 2 + w3 * (2 * dn) ^ 3 / 6 + w4 * (2 * dn) ^ 4 / 24 + w5 * (2 * dn) ^ 5 / 120 + w6 * (2 * dn) ^ 6 / 720 - 2 * (w0 + w1 * 0 + w2 * 0 ^ 2 / 2 + w3 * 0 ^ 3 / 6 + w4 * 0 ^ 4 / 24 + w5 * 0 ^ 5 / 120 + w6 * 0 ^ 6 / 720) + (w0 + w1 * ((-2) * dn) + w2 * ((-2) * dn) ^ 2 / 2 + w3 * ((-2) * dn) ^ 3 / 6 + w4 * ((-2) * dn) ^ 4 / 24 + w5 * ((-2) * dn) ^ 5 / 120 + w6 * ((-2) * dn) ^ 6 / 720)) / (4 * dn ^ 2)) :
    4 * (ce2 - ce1) / dn ^ 2 = w4 + w6 * dn ^ 2 / 6 := by
  subst ece2 ece1
  field_simp
  ring

end FiniteDifferenceEstimatesOfAnElastic
